import Mathlib

/-!
# Small-angle scattering: shape corrections to the Guinier law, Porod's law, halos and crowding

Small-angle scattering from identical, randomly oriented particles is treated in the first Born approximation. With scattering vector magnitude q and radius of gyration Rg, the normalised single-particle intensity obeys ln P = −(qRg)²/3 + κ(qRg)⁴ + …, where κ = [⟨r⁴⟩ + 2 tr(M²)]/(60Rg⁴) − 7/180 and Mᵢⱼ = ⟨rᵢrⱼ⟩ (contrast-weighted averages about the centre).

For a uniform ellipsoid, y = Σ(semi-axis)⁴/(Σ(semi-axis)²)²; es is a spheroid's axial-to-equatorial semi-axis ratio. For a uniform cylinder of length L, y = L²/(12Rg²). In Porod's law, a is the sphere's radius. A concentric uniform depleted halo, superposed on a sphere, has lm times its radius and −z times its scattering length. For crowded hard spheres of radius R, y is the volume fraction, and the structure factor is S = 1 − 8y + (16/5)yq²R² + … to first order in y.
-/

open Real

namespace SmallAngleScatteringShapeCorrectionsTo

/-- Inserting the ellipsoid's moments ⟨r⁴⟩/Rg⁴ = 5(1 + 2y)/7 and tr(M²)/Rg⁴ = y into the expression for κ gives (36y − 17)/630. -/
theorem ellipsoid_quartic_coefficient (y : ℝ) (hy : 0 < y) :
    (5 * (1 + 2 * y) / 7 + 2 * y) / 60 - 7 / 180 = (36 * y - 17) / 630 := by
  ring

/-- For a spheroid, where y = (2 + es⁴)/(2 + es²)², the numerator of κ over the denominator 630(2 + es²)² is 36(2 + es⁴) − 17(2 + es²)². It expands to 19es⁴ − 68es² + 4. -/
theorem spheroid_quartic_coefficient_numerator (es : ℝ) (hes : 0 < es) :
    36 * (2 + es ^ 4) - 17 * (2 + es ^ 2) ^ 2 = 19 * es ^ 4 - 68 * es ^ 2 + 4 := by
  ring

/-- Inserting the cylinder's moments ⟨r⁴⟩/Rg⁴ = 4(1 − y)²/3 + 2y(1 − y) + 9y²/5 and tr(M²)/Rg⁴ = (1 − y)²/2 + y² into the expression for κ gives y(31y − 20)/450. -/
theorem cylinder_quartic_coefficient (y : ℝ) (hy : 0 < y) :
    (4 * (1 - y) ^ 2 / 3 + 2 * y * (1 - y) + 9 * y ^ 2 / 5 + 2 * ((1 - y) ^ 2 / 2 + y ^ 2)) / 60 - 7 / 180 = y * (31 * y - 20) / 450 := by
  ring

/-- The sphere's volume 4πa³/3 times 9/(2(qa)⁴), the leading non-oscillating term of P at large q, equals 6π/(aq⁴). This is Porod's intensity per unit volume fraction and squared contrast. -/
theorem sphere_volume_times_tail_eq_porod_form (a q : ℝ) (ha : 0 < a) (hq : 0 < q) :
    4 * π * a ^ 3 / 3 * 9 / (2 * (q * a) ^ 4) = 6 * π / (a * q ^ 4) := by
  field_simp
  ring

/-- The factor (1 − z·lm²)/(1 − z), by which a depleted halo multiplies a sphere's Rg², has derivative −(lm² − 1) with respect to z at z = 0. -/
theorem halo_gyration_factor_slope_at_zero_depletion (lm : ℝ) (hlm : 0 < lm) :
    deriv (fun z ↦ (1 - z * lm ^ 2) / (1 - z)) 0 = -(lm ^ 2 - 1) := by
  have hder : HasDerivAt (fun z ↦ (1 - z * lm ^ 2) / (1 - z)) _ 0 :=
    (((hasDerivAt_id' _).mul_const (lm ^ 2)).const_sub 1).fun_div ((hasDerivAt_id' _).const_sub 1) (by positivity)
  rw [hder.deriv]
  ring

/-- The coefficients of q²R² in ln P and ln S for hard spheres, −1/5 and 16y/5 to first order in y, add up to −(3/5)(1 − 16y)/3. This is the Guinier coefficient with Rg²/R² = 3/5 multiplied by 1 − 16y. -/
theorem crowding_rescales_guinier_coefficient (y : ℝ) (hy : 0 < y) :
    (-1) / 5 + 16 * y / 5 = (-(3 / 5)) * (1 - 16 * y) / 3 := by
  ring

end SmallAngleScatteringShapeCorrectionsTo
